import Mathlib

/-!
# Donor spin in a rotating field: correction to the Berry phase and sums over hyperfine gaps

A donor electron spin S has Zeeman energy Z in a magnetic field tilted by θ from the z axis and rotating about it at angular frequency ω; ct = cos θ and ep = ħω/Z. For the electron alone, Φ is the upper cyclic state's phase per period minus the adiabatic dynamical phase. Its ratio to the Berry phase γₑ is Φ/γₑ = 2/(1 + ep + √(1 + 2·ep·ct + ep²)).

With hyperfine coupling J I·S (J > 0) to a spin-1/2 nucleus and no nuclear Zeeman term, u = Z/J and r = √(1+u²). Two states |+⟩ and |−⟩ contribute to the highest level's Berry curvature. Their gaps below that level, in units of J, are Dp = (1+u−r)/2 and Dm = (1+u+r)/2. Their fractional weights in the curvature are wp = (1+1/r)/2 and wm = (1−1/r)/2. These expressions are taken as premises.
-/

open Real

namespace DonorSpinInARotatingField

/-- For the electron alone and cos θ > 0, the derivative of the phase ratio Φ/γₑ with respect to ep = ħω/Z at ep = 0 is −(1 + cos θ)/2. -/
theorem phase_ratio_slope_at_zero_frequency (ct : ℝ) (hct : 0 < ct) (hne : 1 + 0 + √(1 + 2 * 0 * ct + 0 ^ 2) ≠ 0) :
    deriv (fun ep ↦ 2 / (1 + ep + √(1 + 2 * ep * ct + ep ^ 2))) 0 = (-(1 + ct)) / 2 := by
  have hder : HasDerivAt (fun ep ↦ 2 / (1 + ep + √(1 + 2 * ep * ct + ep ^ 2))) _ 0 :=
    (hasDerivAt_const _ 2).fun_div (((hasDerivAt_id' _).const_add 1).fun_add ((((((hasDerivAt_id' _).const_mul 2).mul_const ct).const_add 1).fun_add ((hasDerivAt_id' _).fun_pow 2)).sqrt (by positivity))) (by positivity)
  rw [hder.deriv]
  simp
  ring

/-- The gaps from the highest level to |+⟩ and |−⟩ add up to 1 + u in units of J, that is, to J + Z. -/
theorem gap_sum_eq_hyperfine_plus_zeeman (u r Dm Dp : ℝ) (hu : 0 < u) (er : r = √(1 + u ^ 2)) (eDm : Dm = (1 + u + r) / 2)
    (eDp : Dp = (1 + u - r) / 2) :
    Dp + Dm = 1 + u := by
  subst eDp eDm er
  ring

/-- The two gaps, each multiplied by its state's weight in the Berry curvature, add up to u/2 in units of J, that is, to half the Zeeman energy. -/
theorem weighted_gap_sum_eq_half_zeeman (u r Dm Dp wm wp : ℝ) (hu : 0 < u) (er : r = √(1 + u ^ 2)) (eDm : Dm = (1 + u + r) / 2)
    (eDp : Dp = (1 + u - r) / 2) (ewm : wm = (1 - 1 / r) / 2) (ewp : wp = (1 + 1 / r) / 2) :
    wp * Dp + wm * Dm = u / 2 := by
  subst ewp ewm eDp eDm er
  field_simp
  ring

end DonorSpinInARotatingField
